import Mathlib

/-!
# Poole–Frenkel emission of a hole from an acceptor in three dimensions

A hole leaves a singly charged acceptor in a semiconductor, modelled as a uniform, isotropic dielectric of permittivity ε, in a uniform electric field F. It moves classically along a straight ray at constant total energy −w, where w is the depth below the zero-field escape threshold. At distance r from the acceptor its kinetic energy is −w + Ac/r + fq·cth·r. Here Ac = q²/(4πε), with q the elementary charge, fq = qF is the force of the field on the hole, and cth is the cosine of the angle between ray and field.

Rb is the thermal emission rate in the field divided by that at zero field, with all directions included and the zero-field barrier kept for directions against the field. b = 2√(Ac·fq)/(kT) is the barrier lowering along the field divided by the thermal energy kT.
-/

open Real

namespace PooleFrenkelEmissionOfAHole

/-- On a ray with a positive field component, the product of the hole's distance from the acceptor and its kinetic energy equals Ac − w²/(4·fq·cth) at the distance w/(2·fq·cth). -/
theorem distance_mul_kinetic_energy_at_vertex (w Ac fq cth : ℝ) (hw : 0 < w) (hAc : 0 < Ac) (hfq : 0 < fq) (hcth : 0 < cth) :
    fq * cth * (w / (2 * fq * cth)) ^ 2 - w * (w / (2 * fq * cth)) + Ac = Ac - w ^ 2 / (4 * fq * cth) := by
  field_simp
  ring

/-- If the emission enhancement is Rb = 1/2 + (1 + (b − 1)·exp(b))/b², then its ratio to exp(b)/b is 1 − 1/b + (b/2 + 1/b)·exp(−b). -/
theorem emission_enhancement_div_exp_over_b (b Rb : ℝ) (hb : 0 < b) (eRb : Rb = 1 / 2 + (1 + (b - 1) * exp b) / b ^ 2) :
    Rb * b * exp (-b) = 1 - 1 / b + (b / 2 + 1 / b) * exp (-b) := by
  subst eRb
  simp only [Real.exp_add, Real.exp_sub, Real.exp_neg]
  field_simp
  ring

end PooleFrenkelEmissionOfAHole
